import Mathlib

/-!
# Bending and Mismatch Compliance of a Bonded Wafer Pair

Two wafers, bonded face to face, expand differently when heated, so the pair stretches and bends. Each wafer is a linear elastic layer of uniform thickness, rotations are small, and no outside load acts.

In the displacement field considered, x is an in-plane coordinate, z the height above the bond plane, e0 the total in-plane strain at z = 0, and k the curvature, positive when the rim is lifted towards positive z. The displacement along x is (e0 − k·z)·x, and the part of the displacement along z that depends on x is k·x²/2.

The compliance of the pair is the mismatch in free thermal strain divided by the force per unit width that the wafers exchange. It is the sum of one stretching term for each wafer and a bending term. For two equal wafers, M1 is the biaxial modulus and h1 the thickness of each single wafer.
-/

open Real

namespace BendingAndMismatchComplianceOfA

/-- The x-derivative of the displacement k·x²/2 along z is the negative of the z-derivative of the displacement (e0 − k·z)·x along x. The two contributions to the xz shear strain therefore cancel. -/
theorem xz_shear_contributions_cancel (e0 k z x : ℝ) :
    deriv (fun x ↦ k * x ^ 2 / 2) x = -deriv (fun z ↦ (e0 - k * z) * x) z := by
  have hder1 : HasDerivAt (fun x ↦ k * x ^ 2 / 2) _ x :=
    (((hasDerivAt_id' _).fun_pow 2).const_mul k).div_const 2
  have hder2 : HasDerivAt (fun z ↦ (e0 - k * z) * x) _ z :=
    (((hasDerivAt_id' _).const_mul k).const_sub e0).mul_const x
  rw [hder1.deriv, hder2.deriv]
  ring

/-- For two wafers of equal positive biaxial modulus M1 and equal positive thickness h1, the two stretching terms and the bending term of the compliance add up to 8/(M1·h1). -/
theorem compliance_of_equal_wafers (M1 h1 : ℝ) (hM1 : 0 < M1) (hh1 : 0 < h1) :
    1 / (M1 * h1) + 1 / (M1 * h1) + 3 * (h1 + h1) ^ 2 / (M1 * h1 ^ 3 + M1 * h1 ^ 3) = 8 / (M1 * h1) := by
  field_simp
  ring

end BendingAndMismatchComplianceOfA
